import Mathlib

/-!
# Stationary adatom density between parallel absorbing grooves

Adatoms are deposited uniformly on a surface with long, straight, parallel grooves and diffuse between them. The grooves are lines that absorb every adatom reaching them, so the adatom density is zero there. Between the grooves, adatoms neither desorb nor form islands. p is the distance between neighbouring grooves, f the number of atoms deposited per area and time, and D the constant diffusivity of the adatoms. The coordinate x runs at right angles to the grooves, from one groove at x = 0 to the next at x = p. The stationary density, as a number of adatoms per area, is f·x·(p − x)/(2·D). By Fick's law, the adatom current in the direction of increasing x is −D times the derivative of the density with respect to x.
-/

open Real

namespace StationaryAdatomDensityBetweenParallelAbsorbing

/-- Midway between two neighbouring grooves, the stationary adatom density is f·p²/(8·D). -/
theorem stationary_density_midway_between_grooves (p f D : ℝ) (hp : 0 < p) (hf : 0 < f) (hD : 0 < D) :
    f * (p / 2) * (p - p / 2) / (2 * D) = f * p ^ 2 / (8 * D) := by
  ring

/-- The stationary adatom current into the groove at x = 0 from the interval between x = 0 and x = p is f·p/2 per unit length of the groove. -/
theorem adatom_current_into_groove_at_zero (p f D : ℝ) (hp : 0 < p) (hf : 0 < f) (hD : 0 < D) :
    D * deriv (fun x ↦ f * x * (p - x) / (2 * D)) 0 = f * p / 2 := by
  have hder : HasDerivAt (fun x ↦ f * x * (p - x) / (2 * D)) _ 0 :=
    (((hasDerivAt_id' _).const_mul f).fun_mul ((hasDerivAt_id' _).const_sub p)).div_const (2 * D)
  rw [hder.deriv]
  field_simp
  ring

end StationaryAdatomDensityBetweenParallelAbsorbing
